import Mathlib

/-!
# Scale factors for vibrational fundamentals and zero-point energies

Energies are wavenumbers. Two diatomic species have calculated harmonic wavenumbers w1, w2, true harmonic wavenumbers o1, o2 and fundamentals n1, n2; t is a common scale factor. Equal-weight least squares gives the factor λν = (w1·n1 + w2·n2)/(w1² + w2²) for the fundamentals and λh = (w1·o1 + w2·o2)/(w1² + w2²) for the true harmonic wavenumbers. Fitting t·w1/2, t·w2/2 to the zero-point energies Z1, Z2, counted from the potential minimum, gives λZ = 2(w1·Z1 + w2·Z2)/(w1² + w2²). The Morse oscillator relation Z = 3o/8 + n/8 is taken as given.

In the last theorem, o1, o2 are instead the harmonic wavenumbers of two nondegenerate modes of one molecule, with assumed levels G(v1,v2) = o1(v1+½) + o2(v2+½) + x11(v1+½)² + x22(v2+½)² + x12(v1+½)(v2+½). The anharmonic constants x11, x22, x12 are wavenumbers, and G00, G10, G01 denote G(0,0), G(1,0), G(0,1).
-/

open Real

namespace ScaleFactorsForVibrationalFundamentalsAnd

/-- For two species, the sum of squared residuals between the scaled harmonic wavenumbers and the fundamentals equals (w1² + w2²)(t − λν)² plus terms that do not contain the scale factor t. -/
theorem sum_squared_residuals_completed_square (t w1 w2 n1 n2 : ℝ) (ht : 0 < t) (hw1 : 0 < w1) (hw2 : 0 < w2) (hn1 : 0 < n1)
    (hn2 : 0 < n2) :
    (t * w1 - n1) ^ 2 + (t * w2 - n2) ^ 2 = (w1 ^ 2 + w2 ^ 2) * (t - (w1 * n1 + w2 * n2) / (w1 ^ 2 + w2 ^ 2)) ^ 2 + n1 ^ 2 + n2 ^ 2 - (w1 * n1 + w2 * n2) ^ 2 / (w1 ^ 2 + w2 ^ 2) := by
  field_simp
  ring

/-- For two species whose zero-point energies have the Morse form 3o/8 + n/8, the zero-point scale factor is λZ = ¾λh + ¼λν. -/
theorem zero_point_factor_eq_weighted_mean_of_harmonic_and_fundamental_factors (w1 w2 n1 n2 o1 o2 : ℝ) (hw1 : 0 < w1) (hw2 : 0 < w2) (hn1 : 0 < n1) (hn2 : 0 < n2)
    (ho1 : 0 < o1) (ho2 : 0 < o2) :
    2 * (w1 * (3 * o1 / 8 + n1 / 8) + w2 * (3 * o2 / 8 + n2 / 8)) / (w1 ^ 2 + w2 ^ 2) = 3 / 4 * (w1 * o1 + w2 * o2) / (w1 ^ 2 + w2 ^ 2) + 1 / 4 * (w1 * n1 + w2 * n2) / (w1 ^ 2 + w2 ^ 2) := by
  ring

/-- For a molecule with two modes, the zero-point energy G00 equals 3/8 of the sum of the harmonic wavenumbers, plus 1/8 of the sum of the fundamentals G10 − G00 and G01 − G00, plus x12/8. -/
theorem two_mode_zero_point_energy_from_harmonics_fundamentals_and_coupling (o1 o2 x11 x12 x22 G00 G01 G10 : ℝ) (ho1 : 0 < o1) (ho2 : 0 < o2)
    (eG00 : G00 = o1 * (0 + 1 / 2) + o2 * (0 + 1 / 2) + x11 * (0 + 1 / 2) ^ 2 + x22 * (0 + 1 / 2) ^ 2 + x12 * (0 + 1 / 2) * (0 + 1 / 2))
    (eG01 : G01 = o1 * (0 + 1 / 2) + o2 * (1 + 1 / 2) + x11 * (0 + 1 / 2) ^ 2 + x22 * (1 + 1 / 2) ^ 2 + x12 * (0 + 1 / 2) * (1 + 1 / 2))
    (eG10 : G10 = o1 * (1 + 1 / 2) + o2 * (0 + 1 / 2) + x11 * (1 + 1 / 2) ^ 2 + x22 * (0 + 1 / 2) ^ 2 + x12 * (1 + 1 / 2) * (0 + 1 / 2)) :
    G00 = 3 / 8 * (o1 + o2) + 1 / 8 * (G10 - G00 + G01 - G00) + x12 / 8 := by
  subst eG10 eG01 eG00
  ring

end ScaleFactorsForVibrationalFundamentalsAnd
